import Mathlib

/-!
# Vapour deposition along a cooled tube

A dilute vapour is carried by an ideal gas in developed laminar flow through a round tube at constant temperature. The wall holds the vapour at its saturation density, and the excess is the number density above that value. The vapour neither reacts nor nucleates in the gas. Axial diffusion and the pressure drop along the tube are neglected.

z is the distance along the tube, d its diameter, q the actual volume flow, Dv the diffusivity of the vapour and Sh the constant Sherwood number. N0 is the flow-weighted mean excess at z = 0. The decay length is the distance over which the mean excess falls by a factor e, that is, volume flow/(π·Sh·diffusivity).

For the dependence on pressure, p1 is the gas pressure, G the product of pressure and volume flow, and C1 the product of pressure and diffusivity. G and C1 do not depend on pressure at fixed carrier mass flow, temperature and composition.
-/

open Real

namespace VapourDepositionAlongACooledTube

/-- The mean excess N0·exp(−π·Sh·Dv·z/q) satisfies the balance on a slice of the tube: the excess lost by the flow per unit length equals the uptake by a wall of perimeter π·d with transfer coefficient Sh·Dv/d. -/
theorem exponential_excess_satisfies_slice_balance (z N0 Sh Dv d q : ℝ) (hz : 0 < z) (hN0 : 0 < N0) (hSh : 0 < Sh) (hDv : 0 < Dv)
    (hd : 0 < d) (hq : 0 < q) :
    q * deriv (fun z ↦ N0 * exp ((-π) * Sh * Dv * z / q)) z = (-π) * d * (Sh * Dv / d) * N0 * exp ((-π) * Sh * Dv * z / q) := by
  have hder : HasDerivAt (fun z ↦ N0 * exp ((-π) * Sh * Dv * z / q)) _ z :=
    (((hasDerivAt_id' _).const_mul ((-π) * Sh * Dv)).div_const q).exp.const_mul N0
  rw [hder.deriv]
  field_simp

/-- With volume flow G/p1 and diffusivity C1/p1, the decay length equals G/(π·Sh·C1), in which the pressure no longer appears. -/
theorem decay_length_independent_of_pressure (Sh p1 G C1 : ℝ) (hSh : 0 < Sh) (hp1 : 0 < p1) (hG : 0 < G) (hC1 : 0 < C1) :
    G / p1 / (π * Sh * (C1 / p1)) = G / (π * Sh * C1) := by
  field_simp

end VapourDepositionAlongACooledTube
